import Mathlib

/-!
# Two-level partition function and Schottky heat capacity

An ideal gas of atoms in thermal equilibrium obeys Maxwell–Boltzmann statistics. Each atom has two internal levels separated by Δ > 0: a lower one of degeneracy g0 and an upper one of degeneracy g·g0, so g is the degeneracy ratio. The temperature is t, th = Δ/k is the characteristic temperature, and x = Δ/(kt) = th/t, with k the Boltzmann constant. The internal partition function is q = g0(1 + g·exp(−x)), and wx = g·exp(−x)/(1 + g·exp(−x)) is the fraction of atoms in the upper level.

With R the gas constant, the molar internal-level contributions are taken as given: energy U = R·t²·d(ln q)/dt, entropy S = R(ln q + x·wx), and Schottky heat capacity C, with cx = C/R = g·x²·exp(−x)/(1 + g·exp(−x))². For a model fluorine atom (2p⁵, fourfold level below a twofold one), gF = 1/2 and cF denote g and cx.
-/

open Real

namespace TwoLevelPartitionFunctionAndSchottky

/-- The derivative of ln q with respect to x is minus the fraction of atoms in the upper level. -/
theorem deriv_log_partition_function_eq_neg_upper_fraction (x g g0 wx : ℝ) (hx : 0 < x) (hg : 0 < g) (hg0 : 0 < g0)
    (ewx : wx = g * exp (-x) / (1 + g * exp (-x))) :
    deriv (fun x ↦ log (g0 * (1 + g * exp (-x)))) x = -wx := by
  subst ewx
  have hder : HasDerivAt (fun x ↦ log (g0 * (1 + g * exp (-x)))) _ x :=
    ((((hasDerivAt_id' _).fun_neg.exp.const_mul g).const_add 1).const_mul g0).log (by positivity)
  rw [hder.deriv]
  field_simp

/-- The derivative of the upper-level fraction with respect to x is −wx(1 − wx), minus the product of the upper- and lower-level fractions. -/
theorem deriv_upper_fraction_eq_neg_product_of_fractions (x g wx : ℝ) (hx : 0 < x) (hg : 0 < g) (ewx : wx = g * exp (-x) / (1 + g * exp (-x))) :
    deriv (fun x ↦ g * exp (-x) / (1 + g * exp (-x))) x = (-wx) * (1 - wx) := by
  subst ewx
  have hder : HasDerivAt (fun x ↦ g * exp (-x) / (1 + g * exp (-x))) _ x :=
    ((hasDerivAt_id' _).fun_neg.exp.const_mul g).fun_div (((hasDerivAt_id' _).fun_neg.exp.const_mul g).const_add 1) (by positivity)
  rw [hder.deriv]
  field_simp
  ring

/-- The quantity t²·d(ln q)/dt, which is U/R, equals the characteristic temperature th times the upper-level fraction at x = th/t. -/
theorem internal_energy_eq_characteristic_temperature_mul_upper_fraction (g g0 t th : ℝ) (hg : 0 < g) (hg0 : 0 < g0) (ht : 0 < t) (hth : 0 < th) :
    t ^ 2 * deriv (fun t ↦ log (g0 * (1 + g * exp ((-th) / t)))) t = th * (g * exp (-(th / t)) / (1 + g * exp (-(th / t)))) := by
  have hder : HasDerivAt (fun t ↦ log (g0 * (1 + g * exp ((-th) / t)))) _ t :=
    (((((hasDerivAt_const _ (-th)).fun_div (hasDerivAt_id' _) (by positivity)).exp.const_mul g).const_add 1).const_mul g0).log (by positivity)
  rw [hder.deriv]
  field_simp
  ring

/-- The Schottky expression for C/R equals x² times the product of the upper- and lower-level fractions. -/
theorem heat_capacity_eq_x_sq_mul_product_of_fractions (x g cx wx : ℝ) (hx : 0 < x) (hg : 0 < g)
    (ecx : cx = g * x ^ 2 * exp (-x) / (1 + g * exp (-x)) ^ 2)
    (ewx : wx = g * exp (-x) / (1 + g * exp (-x))) :
    cx = x ^ 2 * wx * (1 - wx) := by
  subst ewx ecx
  field_simp
  ring

/-- The logarithmic derivative with respect to x of the product wx(1 − wx) of the two level fractions is −(1 − 2wx). -/
theorem log_deriv_product_of_fractions (x g wx : ℝ) (hx : 0 < x) (hg : 0 < g) (hne : wx * (1 - wx) ≠ 0)
    (ewx : wx = g * exp (-x) / (1 + g * exp (-x))) :
    deriv (fun x ↦ g * exp (-x) / (1 + g * exp (-x)) * (1 - g * exp (-x) / (1 + g * exp (-x)))) x / (wx * (1 - wx)) = -(1 - 2 * wx) := by
  subst ewx
  have hder : HasDerivAt (fun x ↦ g * exp (-x) / (1 + g * exp (-x)) * (1 - g * exp (-x) / (1 + g * exp (-x)))) _ x :=
    (((hasDerivAt_id' _).fun_neg.exp.const_mul g).fun_div (((hasDerivAt_id' _).fun_neg.exp.const_mul g).const_add 1) (by positivity)).fun_mul ((((hasDerivAt_id' _).fun_neg.exp.const_mul g).fun_div (((hasDerivAt_id' _).fun_neg.exp.const_mul g).const_add 1) (by positivity)).const_sub 1)
  rw [hder.deriv]
  field_simp
  ring

/-- The logarithmic derivative of the Schottky heat capacity with respect to x is 2/x − 1 + 2wx. -/
theorem log_deriv_heat_capacity (x g cx wx : ℝ) (hx : 0 < x) (hg : 0 < g)
    (ecx : cx = g * x ^ 2 * exp (-x) / (1 + g * exp (-x)) ^ 2)
    (ewx : wx = g * exp (-x) / (1 + g * exp (-x))) :
    deriv (fun x ↦ g * x ^ 2 * exp (-x) / (1 + g * exp (-x)) ^ 2) x / cx = 2 / x - 1 + 2 * wx := by
  subst ewx ecx
  have hder : HasDerivAt (fun x ↦ g * x ^ 2 * exp (-x) / (1 + g * exp (-x)) ^ 2) _ x :=
    ((((hasDerivAt_id' _).fun_pow 2).const_mul g).fun_mul (hasDerivAt_id' _).fun_neg.exp).fun_div ((((hasDerivAt_id' _).fun_neg.exp.const_mul g).const_add 1).fun_pow 2) (by positivity)
  rw [hder.deriv]
  field_simp
  ring

/-- The derivative with respect to x of the internal entropy S/R = ln g0 + ln(1 + g·exp(−x)) + x·wx is −(C/R)/x. -/
theorem deriv_entropy_eq_neg_heat_capacity_div_x (x g g0 cx : ℝ) (hx : 0 < x) (hg : 0 < g) (hg0 : 0 < g0)
    (ecx : cx = g * x ^ 2 * exp (-x) / (1 + g * exp (-x)) ^ 2) :
    deriv (fun x ↦ log g0 + log (1 + g * exp (-x)) + x * (g * exp (-x) / (1 + g * exp (-x)))) x = (-cx) / x := by
  subst ecx
  have hder : HasDerivAt (fun x ↦ log g0 + log (1 + g * exp (-x)) + x * (g * exp (-x) / (1 + g * exp (-x)))) _ x :=
    (((((hasDerivAt_id' _).fun_neg.exp.const_mul g).const_add 1).log (by positivity)).const_add (log g0)).fun_add ((hasDerivAt_id' _).fun_mul (((hasDerivAt_id' _).fun_neg.exp.const_mul g).fun_div (((hasDerivAt_id' _).fun_neg.exp.const_mul g).const_add 1) (by positivity)))
  rw [hder.deriv]
  field_simp
  ring

/-- For the degeneracy ratio 1/2 of the model fluorine atom, the Schottky heat capacity is C/R = 2x²·exp(−x)/(2 + exp(−x))². -/
theorem heat_capacity_of_model_fluorine (x gF cF : ℝ) (hx : 0 < x) (egF : gF = 1 / 2)
    (ecF : cF = gF * x ^ 2 * exp (-x) / (1 + gF * exp (-x)) ^ 2) :
    cF = 2 * x ^ 2 * exp (-x) / (2 + exp (-x)) ^ 2 := by
  subst ecF egF
  field_simp

end TwoLevelPartitionFunctionAndSchottky
